import Mathlib

/-!
# Jellium energy per electron: derivatives for the zero-pressure condition

Three-dimensional jellium is an electron fluid in a uniform neutralizing background, here unpolarized and at zero temperature. Energies are in hartree and lengths in bohr. The variable x is the radius rs of a ball holding one electron on average, so the density is n = 3/(4πx³). The energy per electron is taken to be

ε(x) = As/x² − Bs/x − aa/(x + bb).

Here As/x² is the kinetic energy and −Bs/x the exchange energy of the plane-wave determinant, while −aa/(x + bb) is an assumed form of the correlation energy, with parameters aa and bb. The quantities x, As, Bs, aa and bb are all positive. The pressure is P = n² dε/dn = −(n x/3) dε/dx, so it vanishes exactly where x³ dε/dx does.
-/

open Real

namespace JelliumEnergyPerElectronDerivativesFor

/-- For the model energy per electron ε, the derivative with respect to the radius x satisfies x³ dε/dx = −2·As + Bs·x + aa·x³/(x + bb)². -/
theorem radius_cubed_mul_energy_slope (x As Bs aa bb : ℝ) (hx : 0 < x) (hAs : 0 < As) (hBs : 0 < Bs) (haa : 0 < aa)
    (hbb : 0 < bb) :
    x ^ 3 * deriv (fun x ↦ As / x ^ 2 - Bs / x - aa / (x + bb)) x = (-2) * As + Bs * x + aa * x ^ 3 / (x + bb) ^ 2 := by
  have hder : HasDerivAt (fun x ↦ As / x ^ 2 - Bs / x - aa / (x + bb)) _ x :=
    (((hasDerivAt_const _ As).fun_div ((hasDerivAt_id' _).fun_pow 2) (by positivity)).fun_sub ((hasDerivAt_const _ Bs).fun_div (hasDerivAt_id' _) (by positivity))).fun_sub ((hasDerivAt_const _ aa).fun_div ((hasDerivAt_id' _).add_const bb) (by positivity))
  rw [hder.deriv]
  field_simp
  ring

/-- For positive x and bb, the factor x³/(x + bb)², which multiplies aa in the correlation term of x³ dε/dx, has derivative x²(x + 3·bb)/(x + bb)³ with respect to x. -/
theorem deriv_of_correlation_factor (x bb : ℝ) (hx : 0 < x) (hbb : 0 < bb) :
    deriv (fun x ↦ x ^ 3 / (x + bb) ^ 2) x = x ^ 2 * (x + 3 * bb) / (x + bb) ^ 3 := by
  have hder : HasDerivAt (fun x ↦ x ^ 3 / (x + bb) ^ 2) _ x :=
    ((hasDerivAt_id' _).fun_pow 3).fun_div (((hasDerivAt_id' _).add_const bb).fun_pow 2) (by positivity)
  rw [hder.deriv]
  field_simp
  ring

end JelliumEnergyPerElectronDerivativesFor
